import Mathlib

/-!
# Fluorine balance and a plug-flow model for NF₃ cleaning of a tube

Fluorine atoms from an NF₃ plasma remove a uniform film from a tube wall. The model assumes constant plug flow, no axial diffusion or gas storage, and first-order uptake on covered wall only, where atom flow j and film amount m per unit x obey ∂j/∂x = −D·j and nus·∂m/∂t = −D·j.

Here x is distance from the inlet divided by tube length, t is time, and D = kA/U is the Damköhler number (uptake coefficient k, wall area A, volumetric flow U). Js is the inlet molar atom flow, Ns the initial moles of film, and nus the fluorine atoms bound per formula unit. The supply time is Ts = nus·Ns/Js. The inlet clears at tau = Ts/D, launching a clearing front. fs is the fraction of fed fluorine delivered as atoms, and y the fraction of silicon leaving as SiF₂.
-/

open Real

namespace FluorineBalanceAndAPlugFlow

/-- If a fraction y of the silicon leaves as SiF₂ and the rest as SiF₄, the number of fluorine atoms bound per silicon atom, 2y + 4(1 − y), equals 4 − 2y. -/
theorem fluorine_demand_of_mixed_silicon_products (y : ℝ) (hy : 0 < y) :
    2 * y + 4 * (1 - y) = 4 - 2 * y := by
  ring

/-- The atom flow j = Js·exp(−D·x) along a fully covered wall satisfies ∂j/∂x = −D·j. -/
theorem exponential_atom_flow_satisfies_uptake_equation (x D Js : ℝ) (hx : 0 < x) (hD : 0 < D) (hJs : 0 < Js) :
    deriv (fun x ↦ Js * exp ((-D) * x)) x = (-D) * Js * exp ((-D) * x) := by
  have hder : HasDerivAt (fun x ↦ Js * exp ((-D) * x)) _ x :=
    ((hasDerivAt_id' _).const_mul (-D)).exp.const_mul Js
  rw [hder.deriv]
  ring

/-- The film profile of the fully covered wall, m = Ns·[1 − (t/tau)·exp(−D·x)] with tau = nus·Ns/(Js·D), satisfies nus·∂m/∂t = −D·j for the atom flow j = Js·exp(−D·x). -/
theorem first_stage_film_profile_satisfies_removal_equation (x t D Js Ns nus : ℝ) (hx : 0 < x) (ht : 0 < t) (hD : 0 < D) (hJs : 0 < Js)
    (hNs : 0 < Ns) (hnus : 0 < nus) :
    nus * deriv (fun t ↦ Ns * (1 - t / (nus * Ns / (Js * D)) * exp ((-D) * x))) t = (-D) * Js * exp ((-D) * x) := by
  have hder : HasDerivAt (fun t ↦ Ns * (1 - t / (nus * Ns / (Js * D)) * exp ((-D) * x))) _ t :=
    ((((hasDerivAt_id' _).div_const (nus * Ns / (Js * D))).mul_const (exp ((-D) * x))).const_sub 1).const_mul Ns
  rw [hder.deriv]
  field_simp

/-- The function G = tau·exp((t − tau)/tau), which measures the accumulated exposure of the film ahead of the clearing front, has the time derivative exp((t − tau)/tau). -/
theorem derivative_of_exposure_function (t tau : ℝ) (ht : 0 < t) (htau : 0 < tau) :
    deriv (fun t ↦ tau * exp ((t - tau) / tau)) t = exp ((t - tau) / tau) := by
  have hder : HasDerivAt (fun t ↦ tau * exp ((t - tau) / tau)) _ t :=
    (((hasDerivAt_id' _).sub_const tau).div_const tau).exp.const_mul tau
  rw [hder.deriv]
  field_simp

/-- With the clearing front at s = t·Js/(nus·Ns) − 1/D, the film profile m = Ns·[1 − exp(−D·(x − s))] satisfies nus·∂m/∂t = −D·j for the atom flow j = Js·exp(−D·(x − s)). -/
theorem film_profile_ahead_of_front_satisfies_removal_equation (x t D Js Ns nus : ℝ) (hx : 0 < x) (ht : 0 < t) (hD : 0 < D) (hJs : 0 < Js)
    (hNs : 0 < Ns) (hnus : 0 < nus) :
    nus * deriv (fun t ↦ Ns * (1 - exp ((-D) * (x - (t * Js / (nus * Ns) - 1 / D))))) t = (-D) * Js * exp ((-D) * (x - (t * Js / (nus * Ns) - 1 / D))) := by
  have hder : HasDerivAt (fun t ↦ Ns * (1 - exp ((-D) * (x - (t * Js / (nus * Ns) - 1 / D))))) _ t :=
    (((((((hasDerivAt_id' _).mul_const Js).div_const (nus * Ns)).sub_const (1 / D)).const_sub x).const_mul (-D)).exp.const_sub 1).const_mul Ns
  rw [hder.deriv]
  field_simp

/-- With the front at s = (t − Ts/D)/Ts, the exponent D·(1 − s) that attenuates the atom flow at the outlet equals the time left until the clean time Ts + Ts/D, divided by the inlet clearing time Ts/D. -/
theorem outlet_attenuation_exponent_as_remaining_time (t D Ts : ℝ) (ht : 0 < t) (hD : 0 < D) (hTs : 0 < Ts) :
    D * (1 - (t - Ts / D) / Ts) = (Ts + Ts / D - t) / (Ts / D) := by
  field_simp
  ring

/-- The model's three shares of the fluorine fed during the clean add up to 1: fs·D/(1 + D) bound in products, fs/(1 + D) escaping as atoms, and 1 − fs not delivered as atoms. -/
theorem fluorine_shares_sum_to_one (D fs : ℝ) (hD : 0 < D) (hfs : 0 < fs) :
    fs * D / (1 + D) + fs / (1 + D) + (1 - fs) = 1 := by
  field_simp
  ring

end FluorineBalanceAndAPlugFlow
